import Mathlib

/-!
# Outcome probabilities and mismatch identities in a chained Bell test

In a chained Bell test, Alice's and Bob's settings alternate along a closed chain, each giving an outcome ±1. A link is the joint measurement of two neighbouring settings; on the last link Alice's outcome is reversed.

For independent outcomes, q1, q2, q3 are the probabilities of +1 at individual settings, and two outcomes differ with probability d(q,q′) = q(1−q′) + q′(1−q). In the total variation theorem alone, q1 is instead an outcome's mean given a value of an additional variable z. The theorems take q1, q2, q3 positive.

For a general link with outcomes s and s′, pa and pb are the means ⟨s⟩ and ⟨s′⟩, pc is the correlation ⟨ss′⟩, and the joint probabilities are P(s,s′) = (1 + s·pa + s′·pb + ss′·pc)/4.
-/

open Real

namespace OutcomeProbabilitiesAndMismatchIdentitiesIn

/-- For an outcome ±1 with positive conditional mean q1, the total variation distance between its probabilities (1 ± q1)/2 and the uniform distribution is q1/2. -/
theorem total_variation_from_uniform_eq_half_mean (q1 : ℝ) (hq1 : 0 < q1) :
    (|(1 + q1) / 2 - 1 / 2| + |(1 - q1) / 2 - 1 / 2|) / 2 = q1 / 2 := by
  grind

/-- For independent outcomes, the mismatch probabilities satisfy d(q1,q2) + d(q2,q3) − d(q1,q3) = 2[q2(1−q1)(1−q3) + (1−q2)·q1·q3]. -/
theorem mismatch_triangle_excess_identity (q1 q2 q3 : ℝ) (hq1 : 0 < q1) (hq2 : 0 < q2) (hq3 : 0 < q3) :
    q1 * (1 - q2) + q2 * (1 - q1) + (q2 * (1 - q3) + q3 * (1 - q2)) - (q1 * (1 - q3) + q3 * (1 - q1)) = 2 * (q2 * (1 - q1) * (1 - q3) + (1 - q2) * q1 * q3) := by
  ring

/-- Reversing one of two independent outcomes, as on the last link, turns their mismatch probability into its complement: d(q2,1−q1) = 1 − d(q1,q2). -/
theorem mismatch_with_reversed_outcome_eq_complement (q1 q2 : ℝ) (hq1 : 0 < q1) (hq2 : 0 < q2) :
    q2 * (1 - (1 - q1)) + (1 - q1) * (1 - q2) = 1 - (q1 * (1 - q2) + q2 * (1 - q1)) := by
  ring

/-- Within one link, twice the difference P(+,−) − P(−,+) of the two mismatch probabilities equals the difference pa − pb of the two mean outcomes. -/
theorem twice_mismatch_asymmetry_eq_difference_of_means (pa pb pc : ℝ) :
    2 * ((1 + pa - pb - pc) / 4 - (1 - pa + pb - pc) / 4) = pa - pb := by
  ring

end OutcomeProbabilitiesAndMismatchIdentitiesIn
